import Mathlib

/-!
# Lattice relaxation and energy ratios in the Pekar polaron

An electron in a parabolic band couples linearly to optical phonons of a single energy hw. The state is a product of an electron wave function and a coherent lattice state.

For one phonon mode, x1 and y1 are the real and imaginary parts of the coherent amplitude β. Those of Vρ, the coupling coefficient times the Fourier component of the electron density, are u1 and v1.

With the lattice relaxed, tt is the kinetic energy and ll the lattice energy of a trial state, and its total energy is tt − ll. Stretching the wave function by a length factor 1/λ changes this to λ²·tt − λ·ll.

The minimum energy is E = −cc·mm·gg²/2 in units with ħ = 1, where mm is the band mass, gg = (e²/4πε₀)(1/ε∞ − 1/εₛ) and cc is a positive number. At this minimum the kinetic energy is −mm ∂E/∂mm and the lattice energy −gg ∂E/∂gg.
-/

open Real

namespace LatticeRelaxationAndEnergyRatiosIn

/-- The lattice and interaction energy of one phonon mode equals hw times the squared distance of its amplitude β from −(Vρ)*/hw, minus |Vρ|²/hw. -/
theorem mode_energy_complete_square (u1 v1 x1 y1 hw : ℝ) (hhw : 0 < hw) :
    hw * (x1 ^ 2 + y1 ^ 2) + 2 * (u1 * x1 - v1 * y1) = hw * ((x1 + u1 / hw) ^ 2 + (y1 - v1 / hw) ^ 2) - (u1 ^ 2 + v1 ^ 2) / hw := by
  field_simp
  ring

/-- For the minimum energy E = −cc·mm·gg²/2, the lattice energy −gg ∂E/∂gg is twice the kinetic energy −mm ∂E/∂mm. -/
theorem lattice_energy_eq_two_mul_kinetic_energy (mm gg cc : ℝ) (hmm : 0 < mm) (hgg : 0 < gg) (hcc : 0 < cc) :
    (-gg) * deriv (fun gg ↦ (-cc) * mm * gg ^ 2 / 2) gg = 2 * mm * deriv (fun mm ↦ -((-cc) * mm * gg ^ 2 / 2)) mm := by
  have hder1 : HasDerivAt (fun gg ↦ (-cc) * mm * gg ^ 2 / 2) _ gg :=
    (((hasDerivAt_id' _).fun_pow 2).const_mul ((-cc) * mm)).div_const 2
  have hder2 : HasDerivAt (fun mm ↦ -((-cc) * mm * gg ^ 2 / 2)) _ mm :=
    ((((hasDerivAt_id' _).const_mul (-cc)).mul_const (gg ^ 2)).div_const 2).fun_neg
  rw [hder1.deriv, hder2.deriv]
  ring

/-- The difference between ll²/(4·tt), the binding energy at the best scale, and ll − tt, the binding energy at the present scale, equals (ll − 2·tt)²/(4·tt). -/
theorem rescaling_gain_eq_residual_sq_div (tt ll : ℝ) (htt : 0 < tt) (hll : 0 < ll) :
    ll ^ 2 / (4 * tt) - (ll - tt) = (ll - 2 * tt) ^ 2 / (4 * tt) := by
  field_simp
  ring

end LatticeRelaxationAndEnergyRatiosIn
